# The characteristic polynomial of the open SSH chain in Chebyshev form, for nonzero real hoppings

One cell of the Su–Schrieffer–Heeger (SSH) chain has two sites joined by a hopping $v$, so $\det(E-H)=E^2-v^2$. The hopping $w$ between cells is absent, yet the determinant can be written with it. Put

$$x=\frac{E^2-v^2-w^2}{2vw},\qquad U_{-1}=0,\quad U_0=1,\quad U_{n+1}=2xU_n-U_{n-1},$$

where $U_n$ are the Chebyshev polynomials of the second kind. Then

$$vw\left(U_1(x)+\tfrac wv U_0(x)\right)=2vwx+w^2=E^2-v^2 .$$

The second term removes the $w^2$ that the bulk variable $x$ brings in. For $N$ cells and nonzero real $v,w$, the same correction gives

$$\det(E-H)=(vw)^N\left(U_N(x)+\tfrac wv U_{N-1}(x)\right).$$

For a finite, non-interacting SSH chain, this is an exact expression against which numerical diagonalisation can be compared.

## Open ends and nearest-neighbour hopping

The model has one orbital per site, zero on-site energy and real hoppings between neighbours only. In `chain t n`, sites are numbered from 0 and `t i` joins sites $i$ and $i+1$. The SSH matrix `sshH v w N` has $2N$ sites and bonds $v,w,v,\dots,v$; `chainDet` is $\det(E-H)$ for a general open chain.

In Lean 4 with Mathlib:

```lean
import Mathlib

open Matrix Polynomial.Chebyshev

namespace SSHOpenChain

noncomputable section

/-- Hamiltonian of an open chain of `n` sites with zero on-site energy, where `t i` is the
hopping between the sites `i` and `i + 1`. -/
def chain (t : ℕ → ℝ) (n : ℕ) : Matrix (Fin n) (Fin n) ℝ :=
  Matrix.of fun i j =>
    if (i : ℕ) + 1 = j then t i else if (j : ℕ) + 1 = i then t j else 0

/-- Alternating hoppings `v, w, v, w, ...` along the chain. -/
def bond (v w : ℝ) (i : ℕ) : ℝ := if Even i then v else w

/-- The open SSH Hamiltonian of `N` cells (`2 N` sites), with hopping `v` inside a cell and
`w` between neighbouring cells. -/
def sshH (v w : ℝ) (N : ℕ) : Matrix (Fin (2 * N)) (Fin (2 * N)) ℝ :=
  chain (bond v w) (2 * N)

/-- The secular determinant `det (E - H)` of an open chain. -/
def chainDet (t : ℕ → ℝ) (n : ℕ) (E : ℝ) : ℝ :=
  (E • (1 : Matrix (Fin n) (Fin n) ℝ) - chain t n).det
```

An end site couples to one neighbour. In the first row of $E-H$ only $E$ and $-t_0$ can be nonzero. The minor belonging to $-t_0$ has a first column whose only possible nonzero entry is again $-t_0$, so expanding twice gives

$$D_{n+2}=E\,D'_{n+1}-t_0^2D''_n ,$$

where $D_n$ is the determinant for $n$ sites, and one or two primes mean that one or two sites have been removed from the left.

In `det_end_site` the assumptions `hr` and `hc` state that the first site reaches no site beyond the second. They make the remaining terms of the row and column expansions vanish. `chainDet_add_two` then identifies the two submatrices as shorter chains. A bond closing the chain into a ring would violate both assumptions for more than two sites and add further terms to the expansion.

```lean
/-- Determinant of a matrix whose first site couples only to itself and to the second site. -/
theorem det_end_site {n : ℕ} (A : Matrix (Fin (n + 2)) (Fin (n + 2)) ℝ)
    (hr : ∀ j : Fin n, A 0 j.succ.succ = 0) (hc : ∀ i : Fin n, A i.succ.succ 0 = 0) :
    A.det = A 0 0 * (A.submatrix Fin.succ Fin.succ).det
      - A 0 1 * A 1 0 *
        (A.submatrix (fun i : Fin n => i.succ.succ) (fun i : Fin n => i.succ.succ)).det := by
  -- the minor belonging to the bond between the first two sites
  have hm : (A.submatrix Fin.succ (Fin.succAbove 1)).det = A 1 0 *
      (A.submatrix (fun i : Fin n => i.succ.succ) (fun i : Fin n => i.succ.succ)).det := by
    have hs : (A.submatrix Fin.succ (Fin.succAbove 1)).submatrix (Fin.succAbove 0) Fin.succ
        = A.submatrix (fun i : Fin n => i.succ.succ) (fun i : Fin n => i.succ.succ) := by
      ext i j
      simp [Fin.one_succAbove_succ]
    rw [Matrix.det_succ_column_zero, Fin.sum_univ_succ, Finset.sum_eq_zero]
    · rw [hs]
      simp
    · intro i _
      simp [hc]
  rw [Matrix.det_succ_row_zero, Fin.sum_univ_succ, Fin.sum_univ_succ, Finset.sum_eq_zero]
  · rw [Fin.succ_zero_eq_one, hm, Fin.succAbove_zero]
    simp only [Fin.val_zero, Fin.val_one, pow_zero, pow_one]
    ring
  · intro j _
    simp [hr]

/-- Removing sites from the left end of an open chain gives a three-term recursion for the
secular determinant. -/
theorem chainDet_add_two (t : ℕ → ℝ) (n : ℕ) (E : ℝ) :
    chainDet t (n + 2) E = E * chainDet (fun i => t (i + 1)) (n + 1) E
      - t 0 ^ 2 * chainDet (fun i => t (i + 2)) n E := by
  unfold chainDet
  rw [det_end_site _ (fun j => by simp [chain, Fin.ext_iff])
    (fun i => by simp [chain, Fin.ext_iff])]
  have h1 : (E • (1 : Matrix (Fin (n + 2)) (Fin (n + 2)) ℝ) - chain t (n + 2)).submatrix
      Fin.succ Fin.succ = E • 1 - chain (fun i => t (i + 1)) (n + 1) := by
    ext i j
    simp [chain, Matrix.one_apply]
  have h2 : (E • (1 : Matrix (Fin (n + 2)) (Fin (n + 2)) ℝ) - chain t (n + 2)).submatrix
      (fun i : Fin n => i.succ.succ) (fun i : Fin n => i.succ.succ)
      = E • 1 - chain (fun i => t (i + 2)) n := by
    ext i j
    simp [chain, Matrix.one_apply]
  have h00 : (E • (1 : Matrix (Fin (n + 2)) (Fin (n + 2)) ℝ) - chain t (n + 2)) 0 0 = E := by
    simp [chain]
  have h01 : (E • (1 : Matrix (Fin (n + 2)) (Fin (n + 2)) ℝ) - chain t (n + 2)) 0 1
      = -t 0 := by
    simp [chain]
  have h10 : (E • (1 : Matrix (Fin (n + 2)) (Fin (n + 2)) ℝ) - chain t (n + 2)) 1 0
      = -t 0 := by
    simp [chain]
  rw [h1, h2, h00, h01, h10]
  ring
```

## Alternating bonds

Alternation expresses the two-site unit cell. Removing one site exchanges $v$ and $w$; removing two restores them. Let $P_N$ be the determinant for $2N$ sites starting with bond $v$, and $Q_N$ that for $2N+1$ sites starting with bond $w$. Then

$$P_{N+1}=EQ_N-v^2P_N,\qquad Q_{N+1}=EP_{N+1}-w^2Q_N .$$

`bond_recursion` supplies both relations, the second with $v$ and $w$ exchanged. With arbitrary bonds the general recursion survives, but it no longer closes on these two sequences.

```lean
/-- Recursion for the secular determinant of a chain with alternating hoppings: removing one site
exchanges the roles of `v` and `w`, and removing two sites restores them. -/
theorem bond_recursion (v w : ℝ) (n : ℕ) (E : ℝ) :
    chainDet (bond v w) (n + 2) E
      = E * chainDet (bond w v) (n + 1) E - v ^ 2 * chainDet (bond v w) n E := by
  have hs : ∀ a b : ℝ, ∀ i : ℕ, bond a b (i + 1) = bond b a i := by
    intro a b i
    by_cases h : Even i <;> simp [bond, Nat.even_add_one, h]
  have h1 : (fun i => bond v w (i + 1)) = bond w v := funext (hs v w)
  have h2 : (fun i => bond v w (i + 2)) = bond v w :=
    funext fun i => (hs v w (i + 1)).trans (hs w v i)
  have h0 : bond v w 0 = v := by simp [bond]
  rw [chainDet_add_two, h1, h2, h0]
```

## Nonzero hoppings

Nonzero $v$ and $w$ mean that no bond is cut. By hand, this permits the divisions in $x$ and $r=w/v$. The claim to be proved by induction is

$$P_N=(vw)^N(U_N+rU_{N-1}),\qquad Q_N=E(vw)^NU_N ,$$

with all polynomials taken at $x$. It starts from $P_0=1$ and $Q_0=E$. Since $E^2-v^2=2vwx+w^2$,

$$\begin{aligned}
P_{N+1}&=(vw)^N\left[(E^2-v^2)U_N-vwU_{N-1}\right]\\
&=(vw)^N\left[vw(2xU_N-U_{N-1})+w^2U_N\right]\\
&=(vw)^{N+1}(U_{N+1}+rU_N),
\end{aligned}$$

and, because $vw\,r=w^2$,

$$Q_{N+1}=E(vw)^{N+1}(U_{N+1}+rU_N)-w^2E(vw)^NU_N=E(vw)^{N+1}U_{N+1}.$$

`chainDet_closed_form` runs this joint induction. Its assumptions `hx` and `hr` are the definitions of $x$ and $r$ with the denominators cleared, and the `linear_combination` steps substitute them as above.

```lean
/-- Joint closed form for the chain of `2 N` sites starting with bond `v` and the chain of
`2 N + 1` sites starting with bond `w`, with `r` the hopping ratio. -/
theorem chainDet_closed_form (v w E x r : ℝ) (hx : 2 * v * w * x = E ^ 2 - v ^ 2 - w ^ 2)
    (hr : r * v = w) (N : ℕ) :
    chainDet (bond v w) (2 * N) E
        = (v * w) ^ N * ((U ℝ (N : ℤ)).eval x + r * (U ℝ ((N : ℤ) - 1)).eval x) ∧
      chainDet (bond w v) (2 * N + 1) E = E * (v * w) ^ N * (U ℝ (N : ℤ)).eval x := by
  induction N with
  | zero => constructor <;> simp [chainDet, chain]
  | succ N ih =>
    obtain ⟨ihP, ihQ⟩ := ih
    have hP : chainDet (bond v w) (2 * (N + 1)) E
        = E * chainDet (bond w v) (2 * N + 1) E - v ^ 2 * chainDet (bond v w) (2 * N) E :=
      bond_recursion v w (2 * N) E
    have hQ : chainDet (bond w v) (2 * (N + 1) + 1) E
        = E * chainDet (bond v w) (2 * (N + 1)) E
          - w ^ 2 * chainDet (bond w v) (2 * N + 1) E :=
      bond_recursion w v (2 * N + 1) E
    -- the Chebyshev recursion at the point x
    have hU : (U ℝ ((N : ℤ) + 1)).eval x
        = 2 * x * (U ℝ (N : ℤ)).eval x - (U ℝ ((N : ℤ) - 1)).eval x := by
      have h := U_add_two ℝ ((N : ℤ) - 1)
      rw [show (N : ℤ) - 1 + 2 = N + 1 by ring, show (N : ℤ) - 1 + 1 = N by ring] at h
      rw [h]
      simp
    have hc : ((N + 1 : ℕ) : ℤ) = (N : ℤ) + 1 := by push_cast; ring
    rw [hc, add_sub_cancel_right]
    have hP' : chainDet (bond v w) (2 * (N + 1)) E = (v * w) ^ (N + 1) *
        ((U ℝ ((N : ℤ) + 1)).eval x + r * (U ℝ (N : ℤ)).eval x) := by
      rw [hP, ihP, ihQ, hU]
      linear_combination (-(v * w) ^ N * (U ℝ (N : ℤ)).eval x) * hx
        - (v * w) ^ N * (w * (U ℝ (N : ℤ)).eval x + v * (U ℝ ((N : ℤ) - 1)).eval x) * hr
    refine ⟨hP', ?_⟩
    rw [hQ, hP', ihQ]
    linear_combination (E * (v * w) ^ N * w * (U ℝ (N : ℤ)).eval x) * hr
```

`ssh_charpoly` uses `hv` and `hw` to supply those two relations. Its integer Chebyshev indices include $U_{-1}=0$, so $N=0$ is covered, with determinant 1.

```lean
/-- Characteristic polynomial of the open SSH chain of `N` cells in terms of Chebyshev
polynomials of the second kind. -/
theorem ssh_charpoly (v w E : ℝ) (hv : v ≠ 0) (hw : w ≠ 0) (N : ℕ) :
    (E • (1 : Matrix (Fin (2 * N)) (Fin (2 * N)) ℝ) - sshH v w N).det
      = (v * w) ^ N * ((U ℝ (N : ℤ)).eval ((E ^ 2 - v ^ 2 - w ^ 2) / (2 * v * w))
        + w / v * (U ℝ ((N : ℤ) - 1)).eval ((E ^ 2 - v ^ 2 - w ^ 2) / (2 * v * w))) :=
  (chainDet_closed_form v w E _ (w / v)
    (mul_div_cancel₀ _ (mul_ne_zero (mul_ne_zero two_ne_zero hv) hw))
    (div_mul_cancel₀ w hv) N).1
```

If a hopping vanishes, the determinant remains a polynomial but this way of writing it fails. For $w=0$ the cells separate and the determinant is $(E^2-v^2)^N$. For $v=0$ and $N\ge1$ the two end sites are isolated, giving $E^2(E^2-w^2)^{N-1}$.

For a numerical instance, take $N=2$, $v=1$, $w=2$. Then $x=(E^2-5)/4$ and

$$4\left(U_2+2U_1\right)=16x^2+16x-4=E^4-6E^2+1 ,$$

so the energies are $\pm(\sqrt2-1)$ and $\pm(\sqrt2+1)$. The bulk bands occupy $1\le|E|\le3$, so the first pair lies in the gap.

Adding half a cell gives $2N+1$ sites. `ssh_half_cell` follows from the formula for $Q_N$ with $v$ and $w$ exchanged, which leaves $x$ unchanged. The explicit factor $E$ puts a level at exactly zero energy.

```lean
/-- Secular determinant of the alternating chain with `2 N + 1` sites, which ends in half a
cell; it carries an explicit factor `E`. -/
theorem ssh_half_cell (v w E : ℝ) (hv : v ≠ 0) (hw : w ≠ 0) (N : ℕ) :
    (E • (1 : Matrix (Fin (2 * N + 1)) (Fin (2 * N + 1)) ℝ)
        - chain (bond v w) (2 * N + 1)).det
      = E * (v * w) ^ N * (U ℝ (N : ℤ)).eval ((E ^ 2 - v ^ 2 - w ^ 2) / (2 * v * w)) := by
  have hx : 2 * w * v * ((E ^ 2 - v ^ 2 - w ^ 2) / (2 * v * w)) = E ^ 2 - w ^ 2 - v ^ 2 := by
    field_simp
    ring
  have h := (chainDet_closed_form w v E _ (v / w) hx (div_mul_cancel₀ v hw) N).2
  rw [mul_comm w v] at h
  exact h
```

The determinant at zero energy needs neither hopping to be nonzero: the recursion reduces to $P_{N+1}(0)=-v^2P_N(0)$, whence $\det H=(-v^2)^N$. The sign in $\det(-H)$ drops out because the number of sites is even. A complete chain with $v\ne0$ therefore has no level at exactly zero, whatever the ratio $w/v$.

```lean
/-- The determinant of the open SSH Hamiltonian of `N` cells is `(-v ^ 2) ^ N`, whatever the hopping
`w` between the cells. -/
theorem ssh_det (v w : ℝ) (N : ℕ) : (sshH v w N).det = (-v ^ 2) ^ N := by
  have key : chainDet (bond v w) (2 * N) 0 = (-v ^ 2) ^ N := by
    induction N with
    | zero => simp [chainDet]
    | succ N ih =>
      have h : chainDet (bond v w) (2 * (N + 1)) 0 = 0 * chainDet (bond w v) (2 * N + 1) 0
          - v ^ 2 * chainDet (bond v w) (2 * N) 0 := bond_recursion v w (2 * N) 0
      rw [h, ih]
      ring
  -- the sign of -H drops out because the number of sites is even
  rw [← key, chainDet, zero_smul, zero_sub, Matrix.det_neg, Fintype.card_fin, pow_mul]
  simp [sshH]
```

## A real wave number with $\sin k\ne0$

The assumption `hE` places $E$ on the bulk dispersion $E^2=v^2+w^2+2vw\cos k$ at a real wave number $k$, so $x=\cos k$. Multiplying the determinant by $v\sin k$ and using $U_n(\cos k)\sin k=\sin((n+1)k)$ gives

$$P_N\,v\sin k=(vw)^N\left[v\sin((N+1)k)+w\sin(Nk)\right].$$

Since $v$, $w$ and $\sin k$ are nonzero, $P_N$ vanishes exactly when the bracket does. In `ssh_quantisation`, `hmul` is this identity, and `heig` translates a vanishing determinant into a nonzero real eigenvector `ψ`.

Without `hk` the equivalence can fail. At $k=0$ the bracket is always zero, but for $N=1$ and $v=w=1$ the dispersion gives $E=\pm2$, while the levels are $\pm1$.

Without a real $k$ the theorem does not apply. In the four-site example the condition becomes $4\cos^2k+4\cos k-1=0$. The root $\cos k=(\sqrt2-1)/2$ gives $E=\pm(\sqrt2+1)$; the other root is below $-1$ and belongs to the pair in the gap. Those levels are still roots of the characteristic polynomial. The theorems concern finite determinants and eigenvalues, and say nothing about a winding number or the localisation of edge states.

```lean
/-- Quantisation of the wave number for nonzero hoppings `v` and `w`: an energy on the bulk
dispersion at `k`, with `sin k ≠ 0`, is an eigenvalue of the open chain exactly when `v sin ((N + 1)
k) + w sin (N k) = 0`. -/
theorem ssh_quantisation (v w E k : ℝ) (hv : v ≠ 0) (hw : w ≠ 0) (hk : Real.sin k ≠ 0)
    (hE : E ^ 2 = v ^ 2 + w ^ 2 + 2 * v * w * Real.cos k) (N : ℕ) :
    (∃ ψ : Fin (2 * N) → ℝ, ψ ≠ 0 ∧ sshH v w N *ᵥ ψ = E • ψ) ↔
      v * Real.sin (((N : ℝ) + 1) * k) + w * Real.sin ((N : ℝ) * k) = 0 := by
  obtain ⟨r, hr⟩ : ∃ r : ℝ, r * v = w := ⟨w / v, div_mul_cancel₀ w hv⟩
  have hdet := (chainDet_closed_form v w E (Real.cos k) r (by linarith) hr N).1
  have h1 : (U ℝ (N : ℤ)).eval (Real.cos k) * Real.sin k = Real.sin (((N : ℝ) + 1) * k) := by
    have h := U_real_cos k (N : ℤ)
    push_cast at h
    exact h
  have h2 : (U ℝ ((N : ℤ) - 1)).eval (Real.cos k) * Real.sin k = Real.sin ((N : ℝ) * k) := by
    have h := U_real_cos k ((N : ℤ) - 1)
    push_cast at h
    rw [sub_add_cancel] at h
    exact h
  have hmul : chainDet (bond v w) (2 * N) E * (v * Real.sin k) = (v * w) ^ N *
      (v * Real.sin (((N : ℝ) + 1) * k) + w * Real.sin ((N : ℝ) * k)) := by
    rw [hdet, ← h1, ← h2]
    linear_combination
      ((v * w) ^ N * (U ℝ ((N : ℤ) - 1)).eval (Real.cos k) * Real.sin k) * hr
  -- eigenvectors exist exactly when the secular determinant vanishes
  have heig : (∃ ψ : Fin (2 * N) → ℝ, ψ ≠ 0 ∧ sshH v w N *ᵥ ψ = E • ψ) ↔
      chainDet (bond v w) (2 * N) E = 0 := by
    unfold chainDet
    rw [← Matrix.exists_mulVec_eq_zero_iff]
    refine exists_congr fun ψ => and_congr_right fun _ => ?_
    rw [Matrix.sub_mulVec, Matrix.smul_mulVec, Matrix.one_mulVec, sub_eq_zero]
    exact eq_comm
  rw [heig]
  constructor
  · intro h
    rw [h, zero_mul] at hmul
    exact (mul_eq_zero.mp hmul.symm).resolve_left (pow_ne_zero _ (mul_ne_zero hv hw))
  · intro h
    rw [h, mul_zero] at hmul
    exact (mul_eq_zero.mp hmul).resolve_right (mul_ne_zero hv hk)

end

end SSHOpenChain
```

```lean
#print axioms SSHOpenChain.ssh_charpoly
#print axioms SSHOpenChain.ssh_half_cell
#print axioms SSHOpenChain.ssh_det
#print axioms SSHOpenChain.ssh_quantisation
```

```
'SSHOpenChain.ssh_charpoly' depends on axioms: [propext, Classical.choice, Quot.sound]
'SSHOpenChain.ssh_half_cell' depends on axioms: [propext, Classical.choice, Quot.sound]
'SSHOpenChain.ssh_det' depends on axioms: [propext, Classical.choice, Quot.sound]
'SSHOpenChain.ssh_quantisation' depends on axioms: [propext, Classical.choice, Quot.sound]
```
